import Mathlib

/-!
# Channel loss in a back-channel etch and its first correction

Aluminium is etched vertically off a zinc tin oxide channel, at time-independent rates, until the slowest site clears. The channel etches only once exposed. The metal has nominal thickness hs; its thickness and etch rate deviate independently from nominal by fractions up to ±us and ±vs, with us and vs between 0 and 1. Ss is the nominal selectivity, the metal etch rate divided by the channel etch rate. For a uniform channel rate, the greatest channel depth lost, d0s, occurs at the first site to clear.

If the rate spread instead comes from temperature differences and both rates obey Arrhenius laws, the greatest loss is d0s·(1 + vs)^gs, where gs is the channel's activation energy divided by the metal's. The first correction to d0s is then gs·vs·d0s. The theorems verify the algebra for d0s and this correction.
-/

open Real

namespace ChannelLossInABackChannel

/-- For a uniform channel etch rate, the depth lost at the first site to clear, (hs/Ss)·[(1 + us)/(1 − vs) − (1 − us)/(1 + vs)], equals d0s = 2·hs·(us + vs)/[Ss·(1 − vs²)]. -/
theorem uniform_rate_channel_loss_closed_form (hs Ss us vs d0s : ℝ) (hhs : 0 < hs) (hSs : 0 < Ss) (hus : 0 < us) (hvs : 0 < vs)
    (hne : Ss * (1 - vs ^ 2) ≠ 0) (hne1 : 1 - vs ≠ 0)
    (ed0s : d0s = 2 * hs * (us + vs) / (Ss * (1 - vs ^ 2))) :
    hs / Ss * ((1 + us) / (1 - vs) - (1 - us) / (1 + vs)) = d0s := by
  subst ed0s
  grind

/-- With d0s = 2·hs·(us + vs)/[Ss·(1 − vs²)], the first correction to the channel loss, gs·vs·d0s, equals 2·gs·hs·vs·(us + vs)/[Ss·(1 − vs²)]. -/
theorem first_correction_to_channel_loss_closed_form (hs Ss gs us vs d0s : ℝ) (hhs : 0 < hs) (hSs : 0 < Ss) (hgs : 0 < gs) (hus : 0 < us)
    (hvs : 0 < vs) (hne : Ss * (1 - vs ^ 2) ≠ 0)
    (ed0s : d0s = 2 * hs * (us + vs) / (Ss * (1 - vs ^ 2))) :
    gs * vs * d0s = 2 * gs * hs * vs * (us + vs) / (Ss * (1 - vs ^ 2)) := by
  subst ed0s
  ring

end ChannelLossInABackChannel
